import Mathlib

/-!
# Bright and dark states of a clump of lines: two steps of the Lawrance–Knight deconvolution

One bright state carries all the absorption strength from a single lower level. It is coupled to dark states that are not coupled to each other, producing a clump of lines with positions Eₙ and normalised intensities pₙ. The bright-state element of the resolvent is G(E) = Σₙ pₙ/(E − Eₙ), and its zeros are the dark-state energies. For two dark states, its reciprocal is

F(z) = z − es − w1²/(z − b1) − w2²/(z − b2).

Here es is the bright-state energy, b1 and b2 are the dark-state energies, and w1 and w2 are their couplings to the bright state. In the first theorem z is the energy variable E. In the second, z is a line position Eₙ in the overlap sum of two dark states. All these energies, measured from an arbitrary origin, and the couplings are taken to be positive.
-/

open Real

namespace BrightAndDarkStatesOfA

/-- For two dark states, the derivative of F with respect to the energy z, away from the dark-state energies b1 and b2, is 1 + w1²/(z − b1)² + w2²/(z − b2)². -/
theorem deriv_reciprocal_resolvent_two_dark_states (z es b1 b2 w1 w2 : ℝ) (hz : 0 < z) (hes : 0 < es) (hb1 : 0 < b1) (hb2 : 0 < b2)
    (hw1 : 0 < w1) (hw2 : 0 < w2) (hne : z - b1 ≠ 0) (hne1 : z - b2 ≠ 0)
    (hne2 : (z - b1) ^ 2 ≠ 0) (hne3 : (z - b2) ^ 2 ≠ 0) :
    deriv (fun z ↦ z - es - w1 ^ 2 / (z - b1) - w2 ^ 2 / (z - b2)) z = 1 + w1 ^ 2 / (z - b1) ^ 2 + w2 ^ 2 / (z - b2) ^ 2 := by
  have hder : HasDerivAt (fun z ↦ z - es - w1 ^ 2 / (z - b1) - w2 ^ 2 / (z - b2)) _ z :=
    (((hasDerivAt_id' _).sub_const es).fun_sub ((hasDerivAt_const _ (w1 ^ 2)).fun_div ((hasDerivAt_id' _).sub_const b1) hne)).fun_sub ((hasDerivAt_const _ (w2 ^ 2)).fun_div ((hasDerivAt_id' _).sub_const b2) hne1)
  rw [hder.deriv]
  ring

/-- For distinct dark-state energies b1 and b2 and a line position z different from both, the factor 1/((z − b1)(z − b2)) in the overlap of the two dark states equals the difference 1/(b1 − z) − 1/(b2 − z) divided by b2 − b1. -/
theorem dark_state_overlap_partial_fractions (z b1 b2 : ℝ) (hz : 0 < z) (hb1 : 0 < b1) (hb2 : 0 < b2) (hne : (z - b1) * (z - b2) ≠ 0)
    (hne1 : b2 - b1 ≠ 0) (hne2 : b1 - z ≠ 0) (hne3 : b2 - z ≠ 0) :
    1 / ((z - b1) * (z - b2)) = (1 / (b1 - z) - 1 / (b2 - z)) / (b2 - b1) := by
  grind

end BrightAndDarkStatesOfA
